import Mathlib

/-!
# Elastic opening of a gas-filled void between bonded wafers

Two equal wafers are bonded except on a disk, where hydrogen gas presses the faces apart. Each wafer is a linear elastic, isotropic layer with Lamé constants lam and mu, where mu is the shear modulus.

For one radial wavenumber, x is the wavenumber times the distance from the free outer surface, and q is the wavenumber times the wafer thickness, so x = q is the bond plane. The stress function is q sinh q · x sinh x + (sinh q + q cosh q)(sinh x − x cosh x), and the shear stress is proportional to its derivative in x.

In the thin-plate limit the disk radius b is much larger than the wafer thickness and the wafers are clamped at the disk edge. P is the gas pressure in excess of the outside pressure, D is the bending rigidity of one wafer, and the void volume is πb⁶P/(96D).
-/

open Real

namespace ElasticOpeningOfAGasFilled

/-- The ratio of the plane-strain modulus to the shear modulus, 4(lam + mu)/(lam + 2mu), equals 2 + 2lam/(lam + 2mu). -/
theorem plane_strain_modulus_div_shear_modulus (lam mu : ℝ) (hlam : 0 < lam) (hmu : 0 < mu) :
    4 * (lam + mu) / (lam + 2 * mu) = 2 + 2 * lam / (lam + 2 * mu) := by
  field_simp
  ring

/-- At x = q the derivatives of the two terms of the stress function are equal and opposite, so the shear stress vanishes on the bond plane. -/
theorem shear_terms_cancel_at_bond_plane (q : ℝ) (hq : 0 < q) :
    q * sinh q * deriv (fun x ↦ x * sinh x) q = (-(sinh q + q * cosh q)) * deriv (fun x ↦ sinh x - x * cosh x) q := by
  have hder1 : HasDerivAt (fun x ↦ x * sinh x) _ q :=
    (hasDerivAt_id' _).fun_mul (hasDerivAt_id' _).sinh
  have hder2 : HasDerivAt (fun x ↦ sinh x - x * cosh x) _ q :=
    (hasDerivAt_id' _).sinh.fun_sub ((hasDerivAt_id' _).fun_mul (hasDerivAt_id' _).cosh)
  rw [hder1.deriv, hder2.deriv]
  ring

/-- For the thin-plate void volume, P/(4πb) times the derivative of the volume with respect to the disk radius at fixed excess pressure gives the energy release rate b⁴P²/(64D). -/
theorem thin_plate_energy_release_rate (b P D : ℝ) (hb : 0 < b) (hP : 0 < P) (hD : 0 < D) :
    P / (4 * π * b) * deriv (fun b ↦ π * b ^ 6 * P / (96 * D)) b = b ^ 4 * P ^ 2 / (64 * D) := by
  have hder : HasDerivAt (fun b ↦ π * b ^ 6 * P / (96 * D)) _ b :=
    ((((hasDerivAt_id' _).fun_pow 6).const_mul π).mul_const P).div_const (96 * D)
  rw [hder.deriv]
  field_simp
  ring

end ElasticOpeningOfAGasFilled
